import Mathlib

/-!
# Gaussian mode shift and loss exponent at a straight-to-bend waveguide joint

A thick, lossless waveguide with relative permittivity n²(1 − x²/bs²) is gently bent to radius Rs, measured to its axis; x runs outward from the axis. Propagation is paraxial, with curvature kept to first order. The wavenumber is ks = 2πn/λ, with on-axis index n and vacuum wavelength λ.

The algebraic identities below use these results. The fundamental mode is Gaussian with 1/e field radius ws, where ws² = 2bs/ks. The bend shifts its centre outward by x₀ = bs²/Rs. Mode m has propagation constant ks + δₘ, where δₘ = −(m + 1/2)/bs + ks·bs²/(2Rs²). A straight-to-bend joint without offset keeps the power fraction exp(−η) in the fundamental mode, with loss exponent η = x₀²/ws².

At a joint, y is measured from the outgoing mode's centre, and the incoming mode is centred at y = −ds.
-/

open Real

namespace GaussianModeShiftAndLossExponent

/-- The profile term −ks²x²/bs² and the bend term 2ks²x/Rs of the paraxial wave equation add up to the same parabola centred at x = bs²/Rs, plus the constant ks²bs²/Rs². -/
theorem bend_term_shifts_parabola_and_adds_constant (x ks Rs bs : ℝ) (hks : 0 < ks) (hRs : 0 < Rs) (hbs : 0 < bs) :
    (-ks ^ 2) * x ^ 2 / bs ^ 2 + 2 * ks ^ 2 * x / Rs = (-(ks ^ 2 / bs ^ 2)) * (x - bs ^ 2 / Rs) ^ 2 + ks ^ 2 * bs ^ 2 / Rs ^ 2 := by
  field_simp
  ring

/-- With bs = ks·ws²/2, the mode shift bs²/Rs equals ks²ws⁴/(4Rs). -/
theorem mode_shift_in_terms_of_spot_radius (ws ks Rs : ℝ) (hws : 0 < ws) (hks : 0 < ks) (hRs : 0 < Rs) :
    (ks * ws ^ 2 / 2) ^ 2 / Rs = ks ^ 2 * ws ^ 4 / (4 * Rs) := by
  ring

/-- The exponent −(y + ds)²/ws² of the incoming Gaussian equals −ds²/(2ws²) − y²/ws² + 2ξt − t², where ξ = √2·y/ws and t = −ds/(√2·ws). -/
theorem displaced_gaussian_exponent_in_generating_function_form (y ws ds : ℝ) (hws : 0 < ws) (hds : 0 < ds) :
    (-(y + ds) ^ 2) / ws ^ 2 = (-ds ^ 2) / (2 * ws ^ 2) - y ^ 2 / ws ^ 2 + 2 * (√2 * y / ws) * ((-ds) / (√2 * ws)) - (ds / (√2 * ws)) ^ 2 := by
  field_simp
  rw [Real.sq_sqrt (by positivity)]
  ring

/-- The loss exponent η, the square of the shift bs²/Rs divided by the squared spot radius 2bs/ks, equals ks·bs³/(2Rs²). -/
theorem loss_exponent_in_terms_of_profile_length (ks Rs bs : ℝ) (hks : 0 < ks) (hRs : 0 < Rs) (hbs : 0 < bs) :
    (bs ^ 2 / Rs) ^ 2 / (2 * bs / ks) = ks * bs ^ 3 / (2 * Rs ^ 2) := by
  field_simp

/-- With bs = ks·ws²/2, the loss exponent ks·bs³/(2Rs²) equals ks⁴ws⁶/(16Rs²). -/
theorem loss_exponent_in_terms_of_spot_radius (ws ks Rs : ℝ) (hws : 0 < ws) (hks : 0 < ks) (hRs : 0 < Rs) :
    ks * (ks * ws ^ 2 / 2) ^ 3 / (2 * Rs ^ 2) = ks ^ 4 * ws ^ 6 / (16 * Rs ^ 2) := by
  ring

/-- For m > 0, the product bs·δₘ equals η − m − 1/2, with η written as (bs²/Rs)²/(2bs/ks). -/
theorem profile_length_times_propagation_correction (ks Rs bs m : ℝ) (hks : 0 < ks) (hRs : 0 < Rs) (hbs : 0 < bs) (hm : 0 < m) :
    bs * ((-(m + 1 / 2)) / bs + ks * bs ^ 2 / (2 * Rs ^ 2)) = (bs ^ 2 / Rs) ^ 2 / (2 * bs / ks) - m - 1 / 2 := by
  field_simp
  ring

/-- For m > 0 and bs = ks·ws²/2, the ratio δₘ/(2ks) equals (η − m − 1/2)/(ks·ws)², with η written as (ks²ws⁴/(4Rs))²/ws². -/
theorem propagation_correction_over_twice_wavenumber (ws ks Rs m : ℝ) (hws : 0 < ws) (hks : 0 < ks) (hRs : 0 < Rs) (hm : 0 < m) :
    ((-(m + 1 / 2)) / (ks * ws ^ 2 / 2) + ks * (ks * ws ^ 2 / 2) ^ 2 / (2 * Rs ^ 2)) / (2 * ks) = ((ks ^ 2 * ws ^ 4 / (4 * Rs)) ^ 2 / ws ^ 2 - m - 1 / 2) / (ks * ws) ^ 2 := by
  field_simp
  ring

end GaussianModeShiftAndLossExponent
